import Mathlib

/-!
# Quasi-steady infiltration front in a slab, a cylinder and a sphere with traps

A precursor diffuses (constant coefficient D) into an initially empty slab, cylinder or sphere (q = 1, 2, 3) of half-thickness or radius R. Its free concentration at the surface is Cₛ. Immobile traps of density N each bind one molecule instantly and irreversibly, so a front separates a filled shell from an empty core. The shell's concentration profile is assumed quasi-steady.

Below, r is the distance from the mid-plane, axis or centre and z is the front's position, both divided by R; log is the natural logarithm. In scaled time θ = DCₛt/(NR²), the front reaches z at θ = (1−z²)/(2q) − z^q·G/q, where G is 1−z (slab), log(1/z) (cylinder) or 1/z−1 (sphere). In the cylinder, the free concentration divided by Cₛ is c = 1 − log(1/r)/log(1/z), and the front velocity is dz/dθ = −1/(z·log(1/z)).
-/

open Real

namespace QuasiSteadyInfiltrationFrontInA

/-- For the quasi-steady profile in the cylinder, the radius times the concentration gradient, r·∂c/∂r, equals 1/log(1/z), which does not depend on r. -/
theorem cylinder_radius_times_gradient_is_constant (r z : ℝ) (hr : 0 < r) (hz : 0 < z) (hne : log (1 / z) ≠ 0) :
    r * deriv (fun r ↦ 1 - log (1 / r) / log (1 / z)) r = 1 / log (1 / z) := by
  have hder : HasDerivAt (fun r ↦ 1 - log (1 / r) / log (1 / z)) _ r :=
    ((((hasDerivAt_const _ 1).fun_div (hasDerivAt_id' _) (by positivity)).log (by positivity)).div_const (log (1 / z))).const_sub 1
  rw [hder.deriv]
  field_simp
  ring

/-- For the slab, the expression for the scaled quasi-steady time at which the front reaches z simplifies to (1 − z)²/2. -/
theorem slab_front_time_closed_form (z : ℝ) (hz : 0 < z) :
    (1 - z ^ 2) / 2 - z * (1 - z) = (1 - z) ^ 2 / 2 := by
  ring

/-- For the cylinder, the expression for the scaled quasi-steady time at which the front reaches z simplifies to (1 − z² + 2z²·log z)/4. -/
theorem cylinder_front_time_closed_form (z : ℝ) (hz : 0 < z) :
    (1 - z ^ 2) / 4 - z ^ 2 * log (1 / z) / 2 = (1 - z ^ 2 + 2 * z ^ 2 * log z) / 4 := by
  simp
  ring

/-- For the sphere, the expression for the scaled quasi-steady time at which the front reaches z simplifies to (1 − 3z² + 2z³)/6. -/
theorem sphere_front_time_closed_form (z : ℝ) (hz : 0 < z) :
    (1 - z ^ 2) / 6 - z ^ 3 * (1 / z - 1) / 3 = (1 - 3 * z ^ 2 + 2 * z ^ 3) / 6 := by
  field_simp
  ring

/-- The rate of change of the cylinder's quasi-steady profile at fixed r, written as ∂c/∂z times the front velocity −1/(z·log(1/z)), equals log(1/r)/(z²·(log(1/z))³). -/
theorem cylinder_profile_rate_of_change (r z : ℝ) (hr : 0 < r) (hz : 0 < z) (hne : log (1 / z) ≠ 0) (hne1 : z * log (1 / z) ≠ 0)
    (hne2 : z ^ 2 * (log (1 / z)) ^ 3 ≠ 0) :
    deriv (fun z ↦ 1 - log (1 / r) / log (1 / z)) z * ((-1) / (z * log (1 / z))) = log (1 / r) / (z ^ 2 * (log (1 / z)) ^ 3) := by
  have hder : HasDerivAt (fun z ↦ 1 - log (1 / r) / log (1 / z)) _ z :=
    ((hasDerivAt_const _ (log (1 / r))).fun_div (((hasDerivAt_const _ 1).fun_div (hasDerivAt_id' _) (by positivity)).log (by positivity)) hne).const_sub 1
  rw [hder.deriv]
  field_simp
  ring

end QuasiSteadyInfiltrationFrontInA
